import Mathlib

/-!
# Conducting states of a floating-body transistor: identities for the governing cubic

In a floating-body transistor at fixed drain voltage, the body's hole charge Q drives an electron current I = Q/τ, with constant transit time τ. Avalanche multiplication by a factor M supplies the hole current (M−1)I. The hole loss is I/b, with assumed gain b = b₀/(1 + √(I₁/I) + I/I₂) and positive constants b₀, I₁, I₂.

Put I* = (I₁I₂²/4)^(1/3), a = I*/I₂ and y = √(I/I*). Then b = b₀/(1 + a(y² + 2/y)), and for y > 0 the charge balance reads t₀·dy/dt = −P(y). Here P(y) = y³ − 3·lam·y + 2, t₀ = 2b₀τ/a and lam = (b₀(M−1) − 1)/(3a).

Conducting states are positive roots of P. For lam > 1, p is the larger (upper branch), q the smaller (lower branch), and P(y) = (y−p)(y−q)(y+p+q). For lam < 1, −rr is the only real root, so 3·lam = rr² − 2/rr.
-/

open Real

namespace ConductingStatesOfAFloatingBody

/-- For positive y and lam, the cubic P(y) = y³ − 3·lam·y + 2 equals (y − 1)²(y + 2) plus the linear term 3(1 − lam)y. -/
theorem cubic_eq_fold_cubic_add_linear_term (y lam : ℝ) (hy : 0 < y) (hlam : 0 < lam) :
    y ^ 3 - 3 * lam * y + 2 = (y - 1) ^ 2 * (y + 2) + 3 * (1 - lam) * y := by
  ring

/-- For y > 0, the expression y² + 2/y in the denominator of the gain equals 3 + (y − 1)²(y + 2)/y. -/
theorem gain_denominator_term_eq_three_add_remainder (y : ℝ) (hy : 0 < y) :
    y ^ 2 + 2 / y = 3 + (y - 1) ^ 2 * (y + 2) / y := by
  field_simp
  ring

/-- For positive p and q, the derivative of the factored cubic (y − p)(y − q)(y + p + q) with respect to y, taken at the upper-branch root y = p, is (p − q)(2p + q). -/
theorem factored_cubic_slope_at_upper_branch (p q : ℝ) (hp : 0 < p) (hq : 0 < q) :
    deriv (fun y ↦ (y - p) * (y - q) * (y + p + q)) p = (p - q) * (2 * p + q) := by
  have hder : HasDerivAt (fun y ↦ (y - p) * (y - q) * (y + p + q)) _ p :=
    (((hasDerivAt_id' _).sub_const p).fun_mul ((hasDerivAt_id' _).sub_const q)).fun_mul (((hasDerivAt_id' _).add_const p).add_const q)
  rw [hder.deriv]
  ring

/-- For positive p and q, the derivative of the factored cubic (y − p)(y − q)(y + p + q) with respect to y, taken at the lower-branch root y = q, is −(p − q)(p + 2q). -/
theorem factored_cubic_slope_at_lower_branch (p q : ℝ) (hp : 0 < p) (hq : 0 < q) :
    deriv (fun y ↦ (y - p) * (y - q) * (y + p + q)) q = (-(p - q)) * (p + 2 * q) := by
  have hder : HasDerivAt (fun y ↦ (y - p) * (y - q) * (y + p + q)) _ q :=
    (((hasDerivAt_id' _).sub_const p).fun_mul ((hasDerivAt_id' _).sub_const q)).fun_mul (((hasDerivAt_id' _).add_const p).add_const q)
  rw [hder.deriv]
  ring

/-- For positive y and rr, the cubic P(y) with 3·lam replaced by rr² − 2/rr is the product of y + rr and the quadratic (y − rr/2)² + 2/rr − rr²/4. -/
theorem cubic_factors_at_negative_root (y rr : ℝ) (hy : 0 < y) (hrr : 0 < rr) :
    (y + rr) * ((y - rr / 2) ^ 2 + 2 / rr - rr ^ 2 / 4) = y ^ 3 - (rr ^ 2 - 2 / rr) * y + 2 := by
  field_simp
  ring

end ConductingStatesOfAFloatingBody
